import Mathlib

/-!
# Sticking of a thermal gas over a sharp energy threshold

An ideal Maxwellian gas at temperature T strikes a flat surface at rest relative to it, as in a model of H₂ on Cu(111). A classically moving molecule sticks exactly when its normal kinetic energy plus ga times its parallel kinetic energy exceeds a fixed threshold E₀. The number ga is thus the share of the parallel energy that counts: 0 for the normal-energy rule, 1 for the total-energy rule. The variable x is E₀/kT, with k the Boltzmann constant. The sticking probability is exp(−x) under the normal-energy rule and (1 + x) exp(−x) under the total-energy rule. The gain is the sticking probability divided by exp(−x); for a fixed ga between 0 and 1 it tends to 1/(1 − ga) in a cold gas.
-/

open Real

namespace StickingOfAThermalGasOver

/-- At x = ga/(1 − ga), the gain 1 + x of the total-energy rule equals 1/(1 − ga), the cold-gas limit of the gain for parallel share ga. -/
theorem total_energy_gain_at_crossover_eq_cold_gas_gain (ga : ℝ) (hga : 0 < ga) (hne : 1 - ga ≠ 0) :
    1 + ga / (1 - ga) = 1 / (1 - ga) := by
  field_simp
  ring

/-- Under the total-energy rule, the local activation energy of sticking in units of E₀, which is minus the derivative of the logarithm of the sticking probability with respect to x, equals x/(1 + x). -/
theorem activation_energy_of_total_energy_rule (x : ℝ) (hx : 0 < x) :
    -deriv (fun x ↦ log ((1 + x) * exp (-x))) x = x / (1 + x) := by
  have hder : HasDerivAt (fun x ↦ log ((1 + x) * exp (-x))) _ x :=
    (((hasDerivAt_id' _).const_add 1).fun_mul (hasDerivAt_id' _).fun_neg.exp).log (by positivity)
  rw [hder.deriv]
  field_simp
  ring

end StickingOfAThermalGasOver
